import Mathlib

/-!
# Etch-to-deposition window for cyclic gap fill in silicon

A recess with vertical, parallel silicon walls is filled by cycles of silicon deposition followed by an HCl etch. Per cycle and wall, a thickness dep is deposited and a thickness etch is removed at the mouth; at the bottom these amounts are sd·dep and se·etch. The ratios sd and se are positive and the same in every cycle, and se < 1.

The mouth gains silicon in each cycle if etch/dep < 1. The bottom gains at least as much as the mouth if etch/dep ≥ rm, where rm = (1 − sd)/(1 − se). The window for etch/dep thus runs from rm up to 1. Delta = etch·(1 − se) − dep·(1 − sd) is the net growth per cycle at the bottom minus that at the mouth, on one wall.
-/

open Real

namespace EtchToDepositionWindowForCyclic

/-- The width of the etch-to-deposition window, 1 − rm, equals (sd − se)/(1 − se). -/
theorem window_width_eq (sd se rm : ℝ) (hsd : 0 < sd) (hse : 0 < se) (hne : 1 - se ≠ 0)
    (erm : rm = (1 - sd) / (1 - se)) :
    1 - rm = (sd - se) / (1 - se) := by
  subst erm
  field_simp
  ring

/-- The extra thickness that one deposition step leaves at the mouth compared with the bottom, divided by the nonzero net growth difference Delta, equals rm/(etch/dep − rm), for etch/dep different from rm. -/
theorem deposition_excess_div_net_growth_difference_eq (dep etch sd se Delta rm : ℝ) (hdep : 0 < dep) (hetch : 0 < etch) (hsd : 0 < sd)
    (hse : 0 < se) (hne : 1 - se ≠ 0) (hne1 : Delta ≠ 0) (hne2 : etch / dep - rm ≠ 0)
    (eDelta : Delta = etch * (1 - se) - dep * (1 - sd)) (erm : rm = (1 - sd) / (1 - se)) :
    dep * (1 - sd) / Delta = rm / (etch / dep - rm) := by
  subst erm eDelta
  field_simp

end EtchToDepositionWindowForCyclic
